import Mathlib

/-!
# Recombination through interface traps at a forward-biased silicon surface

Electrons and holes recombine through independent interface traps at the Si/SiO₂ surface of a forward-biased p-n junction. Each trap holds zero or one electron, and four processes act on it at constant rates. An empty trap is filled by electron capture (rate ra) or hole emission (rate rb); a full trap is emptied by electron emission (rate rg) or hole capture (rate rd). The steady mean occupancy of a trap is occ.

Carriers follow Boltzmann statistics with flat quasi-Fermi levels, and emission rates follow from detailed balance. Total capture and total emission are equal at two trap energies, and b > 0 is half their separation in units of kT. For a trap density uniform in energy, with the energy integral extended over all real values, the surface recombination rate at fixed bias and temperature is proportional to b / sinh b.
-/

open Real

namespace RecombinationThroughInterfaceTrapsAtA

/-- At the steady occupancy, electron capture minus electron emission of one trap proceeds at the net rate (ra·rd − rb·rg)/(ra + rb + rg + rd). -/
theorem net_electron_capture_rate_at_steady_occupancy (ra rb rg rd occ : ℝ) (hra : 0 < ra) (hrb : 0 < rb) (hrg : 0 < rg) (hrd : 0 < rd)
    (eocc : occ = (ra + rb) / (ra + rb + rg + rd)) :
    ra * (1 - occ) - rg * occ = (ra * rd - rb * rg) / (ra + rb + rg + rd) := by
  subst eocc
  field_simp
  ring

/-- At the steady occupancy, hole capture minus hole emission of one trap proceeds at the net rate (ra·rd − rb·rg)/(ra + rb + rg + rd). -/
theorem net_hole_capture_rate_at_steady_occupancy (ra rb rg rd occ : ℝ) (hra : 0 < ra) (hrb : 0 < rb) (hrg : 0 < rg) (hrd : 0 < rd)
    (eocc : occ = (ra + rb) / (ra + rb + rg + rd)) :
    rd * occ - rb * (1 - occ) = (ra * rd - rb * rg) / (ra + rb + rg + rd) := by
  subst eocc
  field_simp
  ring

/-- The mean net number of electron-hole pairs recombined in one cycle of filling and emptying a trap, divided by the mean cycle time, equals (ra·rd − rb·rg)/(ra + rb + rg + rd). -/
theorem net_recombination_per_cycle_div_mean_cycle_time (ra rb rg rd : ℝ) (hra : 0 < ra) (hrb : 0 < rb) (hrg : 0 < rg) (hrd : 0 < rd) :
    (ra / (ra + rb) * rd / (rg + rd) - rb / (ra + rb) * rg / (rg + rd)) / (1 / (ra + rb) + 1 / (rg + rd)) = (ra * rd - rb * rg) / (ra + rb + rg + rd) := by
  field_simp
  ring

/-- The derivative of the recombination factor b / sinh b with respect to b is (sinh b − b cosh b)/sinh² b for b > 0. -/
theorem deriv_recombination_factor_wrt_half_separation (b : ℝ) (hb : 0 < b) :
    deriv (fun b ↦ b / sinh b) b = (sinh b - b * cosh b) / (sinh b) ^ 2 := by
  have hder : HasDerivAt (fun b ↦ b / sinh b) _ b :=
    (hasDerivAt_id' _).fun_div (hasDerivAt_id' _).sinh (by positivity)
  rw [hder.deriv]
  ring

end RecombinationThroughInterfaceTrapsAtA
